import Mathlib

/-!
# Magnetic-dipole and electric-quadrupole decay between the fine-structure levels of a ²P term

One p electron or hole outside closed shells, in a central potential around a fixed spinless nucleus, radiates between J = 3/2 and J = 1/2 by magnetic-dipole (M1) or electric-quadrupole (E2) emission. The long-wavelength rate formulas and the moment μ_z = √2·ημ_B/3 between the m = 1/2 sublevels are premises; the theorems are algebraic steps. Here μ_B is the Bohr magneton and η the radial M1 factor of the Dirac orbitals, tending to 1 nonrelativistically.

All variables are positive: hb is ħ, mz the vacuum permeability μ₀, cc the speed of light c, al the fine-structure constant α, kk the photon wavenumber k = ω/c, mom the product ημ_B, and lam the product ηƛ, with ƛ = ħ/(mₑc). The radial quadrupole integral rr is R₂ = ∫r²(P_aP_b + Q_aQ_b)dr, with P, Q the large and small radial functions of p₁/₂ (a) and p₃/₂ (b).
-/

open Real

namespace MagneticDipoleAndElectricQuadrupoleDecay

/-- Inserting μ_z = √2·ημ_B/3 into the M1 rate μ₀k³μ_z²/(3πħ) between the two m = 1/2 sublevels gives 2μ₀k³(ημ_B)²/(27πħ). -/
theorem m1_sublevel_rate_from_transition_moment (hb mz kk mom : ℝ) (hhb : 0 < hb) (hmz : 0 < mz) (hkk : 0 < kk) (hmom : 0 < mom) :
    mz * kk ^ 3 * (√2 * mom / 3) ^ 2 / (3 * π * hb) = 2 * mz * kk ^ 3 * mom ^ 2 / (27 * π * hb) := by
  field_simp
  rw [Real.sq_sqrt (by positivity)]
  ring

/-- The quotient of (4/5)αck⁵R₂²/15 and 4αck³(ηƛ)²/9, the expressions for the E2 and M1 rates each multiplied by the statistical weight of the upper level, equals (3/25)(kR₂/(ηƛ))². -/
theorem e2_to_m1_rate_ratio (cc kk lam rr al : ℝ) (hcc : 0 < cc) (hkk : 0 < kk) (hlam : 0 < lam) (hrr : 0 < rr)
    (hal : 0 < al) :
    al * cc * kk ^ 5 * (4 / 5) * rr ^ 2 / 15 / (4 * al * cc * kk ^ 3 * lam ^ 2 / 9) = 3 / 25 * (kk * rr / lam) ^ 2 := by
  field_simp
  ring

end MagneticDipoleAndElectricQuadrupoleDecay
